import Mathlib

/-!
# Electromagnetic modes of a rectangular conducting box: divergence and mode counting

Blackbody radiation fills an empty rectangular box with perfectly conducting walls and sides Lx, Ly, Lz. The coordinates x, y, z are measured from a corner. A mode has wave vector components kx = π·nx/Lx, ky = π·ny/Ly, kz = π·nz/Lz, with nonnegative integer indices. Its electric field, with amplitudes Cx, Cy, Cz, is
Ex = Cx cos(kx·x) sin(ky·y) sin(kz·z),
Ey = Cy sin(kx·x) cos(ky·y) sin(kz·z),
Ez = Cz sin(kx·x) sin(ky·y) cos(kz·z).
Zero divergence leaves two modes if no index vanishes, one if exactly one vanishes, and none otherwise. For counting, Sx, Sy, Sz stand for the numbers of positive values of nx, ny, nz included, so 2·Sx + 1 counts the integers from −Sx to Sx, and likewise for y and z. The theorems take all their variables to be positive reals.
-/

open Real

namespace ElectromagneticModesOfARectangularConducting

/-- The divergence ∂Ex/∂x + ∂Ey/∂y + ∂Ez/∂z of the mode field equals −(kx·Cx + ky·Cy + kz·Cz) sin(kx·x) sin(ky·y) sin(kz·z). -/
theorem divergence_of_mode_field (x y z kx ky kz Cx Cy Cz : ℝ) (hx : 0 < x) (hy : 0 < y) (hz : 0 < z) (hkx : 0 < kx)
    (hky : 0 < ky) (hkz : 0 < kz) (hCx : 0 < Cx) (hCy : 0 < Cy) (hCz : 0 < Cz) :
    deriv (fun x ↦ Cx * cos (kx * x) * sin (ky * y) * sin (kz * z)) x + deriv (fun y ↦ Cy * sin (kx * x) * cos (ky * y) * sin (kz * z)) y + deriv (fun z ↦ Cz * sin (kx * x) * sin (ky * y) * cos (kz * z)) z = (-(kx * Cx + ky * Cy + kz * Cz)) * sin (kx * x) * sin (ky * y) * sin (kz * z) := by
  have hder1 : HasDerivAt (fun x ↦ Cx * cos (kx * x) * sin (ky * y) * sin (kz * z)) _ x :=
    ((((hasDerivAt_id' _).const_mul kx).cos.const_mul Cx).mul_const (sin (ky * y))).mul_const (sin (kz * z))
  have hder2 : HasDerivAt (fun y ↦ Cy * sin (kx * x) * cos (ky * y) * sin (kz * z)) _ y :=
    (((hasDerivAt_id' _).const_mul ky).cos.const_mul (Cy * sin (kx * x))).mul_const (sin (kz * z))
  have hder3 : HasDerivAt (fun z ↦ Cz * sin (kx * x) * sin (ky * y) * cos (kz * z)) _ z :=
    ((hasDerivAt_id' _).const_mul kz).cos.const_mul (Cz * sin (kx * x) * sin (ky * y))
  rw [hder1.deriv, hder2.deriv, hder3.deriv]
  ring

/-- Counting two modes for each index triple with no zero and one for each triple with exactly one zero gives 2·Sx·Sy·Sz + Sx·Sy + Sy·Sz + Sz·Sx. This equals a quarter of the number of points in the lattice block with indices of both signs, minus a quarter of the summed counts on its three axes, plus 1/2. -/
theorem mode_count_eq_quarter_lattice_sub_quarter_axes_add_half (Sx Sy Sz : ℝ) (hSx : 0 < Sx) (hSy : 0 < Sy) (hSz : 0 < Sz) :
    2 * Sx * Sy * Sz + Sx * Sy + Sy * Sz + Sz * Sx = (2 * Sx + 1) * (2 * Sy + 1) * (2 * Sz + 1) / 4 - (2 * Sx + 1 + (2 * Sy + 1) + (2 * Sz + 1)) / 4 + 1 / 2 := by
  ring

/-- The number Sx·Sy of modes in the layer nz = 0 is one quarter of the following: the number of points in the lattice rectangle with indices of both signs, minus the counts on its two axes, plus 1 for the origin. -/
theorem layer_count_eq_quarter_of_plane_sub_axes_add_origin (Sx Sy : ℝ) (hSx : 0 < Sx) (hSy : 0 < Sy) :
    Sx * Sy = ((2 * Sx + 1) * (2 * Sy + 1) - (2 * Sx + 1) - (2 * Sy + 1) + 1) / 4 := by
  ring

end ElectromagneticModesOfARectangularConducting
